import Mathlib

/-!
# Linear-parabolic undercut law for a flat release channel

An etchant removes a buried layer, opening a flat channel under a film. Reagent diffuses (coefficient Dx) from the mouth, held at bath density cx, to the front, where it reacts at first order (rate constant kx, a velocity). Gx is the reagent consumed per etched volume. For ε = cx/Gx ≪ 1, the quasi-steady density at distance x from the mouth is c(x) = cx(1 − kx·x/(Dx + kx·Lx)), where Lx is the channel length (undercut). Lsol is the quasi-steady undercut at time t; lamS is that undercut in units of Dx/kx, and th is time in units of Dx/(ε·kx²). M0 is the first moment of c/cx over a channel of length lam, with lengths in units of Dx/kx. A strip of width Wx, etched from both edges, has release time (Gx/cx)(Wx/(2kx) + Wx²/(8Dx)).
-/

open Real

namespace LinearParabolicUndercutLawForA

/-- At the mouth, x = 0, the quasi-steady profile takes the bath density cx. -/
theorem density_at_mouth_eq_bath_density (Lx Dx kx cx : ℝ) (hLx : 0 < Lx) (hDx : 0 < Dx) (hkx : 0 < kx) (hcx : 0 < cx) :
    cx * (1 - kx * 0 / (Dx + kx * Lx)) = cx := by
  ring

/-- The diffusive flux −Dx·dc/dx of the quasi-steady profile equals kx·c(Lx), the rate at which the front consumes reagent per unit area. -/
theorem diffusive_flux_eq_reaction_rate_at_front (x Lx Dx kx cx : ℝ) (hx : 0 < x) (hLx : 0 < Lx) (hDx : 0 < Dx) (hkx : 0 < kx)
    (hcx : 0 < cx) :
    (-Dx) * deriv (fun x ↦ cx * (1 - kx * x / (Dx + kx * Lx))) x = kx * (cx * (1 - kx * Lx / (Dx + kx * Lx))) := by
  have hder : HasDerivAt (fun x ↦ cx * (1 - kx * x / (Dx + kx * Lx))) _ x :=
    ((((hasDerivAt_id' _).const_mul kx).div_const (Dx + kx * Lx)).const_sub 1).const_mul cx
  rw [hder.deriv]
  field_simp
  ring

/-- At the front, x = Lx, the quasi-steady density is cx/(1 + kx·Lx/Dx). -/
theorem density_at_front (Lx Dx kx cx : ℝ) (hLx : 0 < Lx) (hDx : 0 < Dx) (hkx : 0 < kx) (hcx : 0 < cx) :
    cx * (1 - kx * Lx / (Dx + kx * Lx)) = cx / (1 + kx * Lx / Dx) := by
  field_simp
  ring

/-- The diffusive flux of the quasi-steady profile equals the bath density divided by the sum of the reaction resistance 1/kx and the diffusion resistance Lx/Dx. -/
theorem flux_eq_bath_density_div_series_resistance (x Lx Dx kx cx : ℝ) (hx : 0 < x) (hLx : 0 < Lx) (hDx : 0 < Dx) (hkx : 0 < kx)
    (hcx : 0 < cx) :
    (-Dx) * deriv (fun x ↦ cx * (1 - kx * x / (Dx + kx * Lx))) x = cx / (1 / kx + Lx / Dx) := by
  have hder : HasDerivAt (fun x ↦ cx * (1 - kx * x / (Dx + kx * Lx))) _ x :=
    ((((hasDerivAt_id' _).const_mul kx).div_const (Dx + kx * Lx)).const_sub 1).const_mul cx
  rw [hder.deriv]
  field_simp

/-- For t > 0, the undercut Lsol = (Dx/kx)(√(1 + 2kx²·cx·t/(Gx·Dx)) − 1) satisfies the equation of motion of the front, Gx·dLsol/dt = cx/(1/kx + Lsol/Dx). -/
theorem undercut_law_satisfies_front_equation (t Dx kx cx Gx Lsol : ℝ) (ht : 0 < t) (hDx : 0 < Dx) (hkx : 0 < kx) (hcx : 0 < cx)
    (hGx : 0 < Gx) (hne : 1 / kx + Lsol / Dx ≠ 0)
    (eLsol : Lsol = Dx / kx * (√(1 + 2 * kx ^ 2 * cx * t / (Gx * Dx)) - 1)) :
    Gx * deriv (fun t ↦ Dx / kx * (√(1 + 2 * kx ^ 2 * cx * t / (Gx * Dx)) - 1)) t = cx / (1 / kx + Lsol / Dx) := by
  subst eLsol
  have hder : HasDerivAt (fun t ↦ Dx / kx * (√(1 + 2 * kx ^ 2 * cx * t / (Gx * Dx)) - 1)) _ t :=
    ((((((hasDerivAt_id' _).const_mul (2 * kx ^ 2 * cx)).div_const (Gx * Dx)).const_add 1).sqrt (by positivity)).sub_const 1).const_mul (Dx / kx)
  rw [hder.deriv]
  grind

/-- For th > 0, the dimensionless undercut lamS = √(1 + 2th) − 1 has derivative 1/(1 + lamS) with respect to th. -/
theorem dimensionless_front_speed (th lamS : ℝ) (hth : 0 < th) (hne : 1 + lamS ≠ 0) (elamS : lamS = √(1 + 2 * th) - 1) :
    deriv (fun th ↦ √(1 + 2 * th) - 1) th = 1 / (1 + lamS) := by
  subst elamS
  have hder : HasDerivAt (fun th ↦ √(1 + 2 * th) - 1) _ th :=
    ((((hasDerivAt_id' _).const_mul 2).const_add 1).sqrt (by positivity)).sub_const 1
  rw [hder.deriv]
  ring

/-- The ratio of the linear form th to the full undercut lamS = √(1 + 2th) − 1 is 1 + lamS/2. -/
theorem ratio_of_linear_form_to_undercut (th lamS : ℝ) (hth : 0 < th) (hne : lamS ≠ 0) (elamS : lamS = √(1 + 2 * th) - 1) :
    th / lamS = 1 + lamS / 2 := by
  subst elamS
  grind

/-- The square of the ratio of the parabolic form √(2th) to the full undercut lamS = √(1 + 2th) − 1 is 1 + 2/lamS. -/
theorem squared_ratio_of_parabolic_form_to_undercut (th lamS : ℝ) (hth : 0 < th) (hne : lamS ^ 2 ≠ 0) (hne1 : lamS ≠ 0)
    (elamS : lamS = √(1 + 2 * th) - 1) :
    2 * th / lamS ^ 2 = 1 + 2 / lamS := by
  subst elamS
  grind

/-- The local growth exponent (th/lamS)·d(lamS)/d(th) of the undercut lamS = √(1 + 2th) − 1 equals (2 + lamS)/(2(1 + lamS)). -/
theorem local_growth_exponent_of_undercut (th lamS : ℝ) (hth : 0 < th) (hne : lamS ≠ 0) (hne1 : 2 * (1 + lamS) ≠ 0)
    (elamS : lamS = √(1 + 2 * th) - 1) :
    th * deriv (fun th ↦ √(1 + 2 * th) - 1) th / lamS = (2 + lamS) / (2 * (1 + lamS)) := by
  subst elamS
  have hder : HasDerivAt (fun th ↦ √(1 + 2 * th) - 1) _ th :=
    ((((hasDerivAt_id' _).const_mul 2).const_add 1).sqrt (by positivity)).sub_const 1
  rw [hder.deriv]
  grind

/-- Given the first moment M0 = lam²(3 + lam)/(6(1 + lam)), its ratio to the dimensionless quasi-steady etch time lam + lam²/2 is (1 − 2/((1 + lam)(2 + lam)))/3. -/
theorem ratio_of_first_moment_to_quasi_steady_time (lam M0 : ℝ) (hlam : 0 < lam) (eM0 : M0 = lam ^ 2 * (3 + lam) / (6 * (1 + lam))) :
    M0 / (lam + lam ^ 2 / 2) = (1 - 2 / ((1 + lam) * (2 + lam))) / 3 := by
  subst eM0
  field_simp
  ring

/-- The release time of a strip with the rate constant doubled exceeds that with the width halved by three quarters of the original diffusion term (Gx/cx)·Wx²/(8Dx). -/
theorem release_time_doubled_rate_constant_sub_halved_width (Dx kx cx Gx Wx : ℝ) (hDx : 0 < Dx) (hkx : 0 < kx) (hcx : 0 < cx) (hGx : 0 < Gx)
    (hWx : 0 < Wx) :
    Gx / cx * (Wx / (2 * (2 * kx)) + Wx ^ 2 / (8 * Dx)) - Gx / cx * (Wx / 2 / (2 * kx) + (Wx / 2) ^ 2 / (8 * Dx)) = 3 / 4 * (Gx / cx) * Wx ^ 2 / (8 * Dx) := by
  ring

end LinearParabolicUndercutLawForA
